import Mathlib

/-!
# Heat flow in a row of dies: three dies with bare ends and the conductance of a tail

Identical dies form a row in thermal steady state. Each has a constant conductance g0 > 0 to ambient and gc > 0 to each neighbour.

For three dies with bare ends (no extra conductance to ambient), the conductance matrix has diagonal entries a = g0 + gc at the ends and b = g0 + 2·gc at the centre. The centre's self-resistance is a/D, where D = a·b − 2·gc².

In an infinite row, the temperature rise falls by a factor q per die away from a heated die, where q + 1/q = 2 + g0/gc, so g0 = gc·(1 − q)²/q. The matched end conductance is gc·(1 − q). A tail of unpowered dies has conductance y: the heat it draws per unit temperature rise of the die it hangs on. With one more die, its conductance becomes gc·(g0 + y)/(gc + g0 + y).
-/

open Real

namespace HeatFlowInARowOf

/-- For three dies with bare ends, the denominator D = (g0 + gc)·(g0 + 2·gc) − 2·gc² equals g0·(g0 + 3·gc). -/
theorem bare_three_die_denominator_factors (gc g0 : ℝ) (hgc : 0 < gc) (hg0 : 0 < g0) :
    (g0 + gc) * (g0 + 2 * gc) - 2 * gc ^ 2 = g0 * (g0 + 3 * gc) := by
  ring

/-- Adding one die to a tail of conductance y > 0 multiplies the gap gc·(1 − q) − y between the matched end conductance and the tail's conductance by q·gc/(gc + g0 + y). Here g0 is written as gc·(1 − q)²/q, with q > 0. -/
theorem tail_conductance_gap_after_adding_one_die (gc y q : ℝ) (hgc : 0 < gc) (hy : 0 < y) (hq : 0 < q)
    (hne : gc + gc * (1 - q) ^ 2 / q + y ≠ 0) :
    gc * (1 - q) - gc * (gc * (1 - q) ^ 2 / q + y) / (gc + gc * (1 - q) ^ 2 / q + y) = q * gc * (gc * (1 - q) - y) / (gc + gc * (1 - q) ^ 2 / q + y) := by
  field_simp
  ring

end HeatFlowInARowOf
